import Mathlib

/-!
# Quartic coefficient and misfit strain of a clamped ferroelectric film

A ferroelectric crystal with a cubic parent phase is polarised along the normal of a film. The film is free, or clamped by a rigid substrate with equal strains along both in-plane axes. Its energy density is a polynomial in the polarisation P up to P⁶.

A111 is the P⁶ coefficient, and n is minus the P⁴ coefficient of the clamped film. For three points of the free crystal, v1, v2, v3 are the values of P² and y1, y2, y3 those of field divided by P. A11 is the free crystal's P⁴ coefficient and D its increase by clamping, both inferred from recorded polarisations, which are lam times the true ones.

q is the free crystal's in-plane strain at one polarisation; t1 and t2 are the film's in-plane stresses at zero and at that polarisation. us is the misfit strain. Strains are relative to the unpolarised free crystal.
-/

open Real

namespace QuarticCoefficientAndMisfitStrainOf

/-- If the P² coefficient of the clamped film is n²/(4·A111), the film has the same energy at P² = n/(2·A111) as at P = 0. -/
theorem polarised_film_energy_eq_unpolarised (A111 n : ℝ) (hA111 : 0 < A111) (hn : 0 < n) :
    n ^ 2 / (4 * A111) * (n / (2 * A111)) - n * (n / (2 * A111)) ^ 2 + A111 * (n / (2 * A111)) ^ 3 = 0 := by
  field_simp
  ring

/-- Four times the free crystal's P⁴ coefficient, computed from the three points, has the derivative −(v2 + v3)/((v1 − v2)(v1 − v3)) with respect to y1. -/
theorem quartic_coefficient_weight_of_first_point (v1 v2 v3 y1 y2 y3 : ℝ) (hv1 : 0 < v1) (hv2 : 0 < v2) (hv3 : 0 < v3) (hy1 : 0 < y1)
    (hy2 : 0 < y2) (hy3 : 0 < y3) (hne : v2 - v1 ≠ 0) (hne1 : v3 - v1 ≠ 0)
    (hne2 : v3 - v2 ≠ 0) (hne3 : (v1 - v2) * (v1 - v3) ≠ 0) :
    deriv (fun y1 ↦ (y2 - y1) / (v2 - v1) - (v1 + v2) * (((y3 - y2) / (v3 - v2) - (y2 - y1) / (v2 - v1)) / (v3 - v1))) y1 = (-(v2 + v3)) / ((v1 - v2) * (v1 - v3)) := by
  have hder : HasDerivAt (fun y1 ↦ (y2 - y1) / (v2 - v1) - (v1 + v2) * (((y3 - y2) / (v3 - v2) - (y2 - y1) / (v2 - v1)) / (v3 - v1))) _ y1 :=
    (((hasDerivAt_id' _).const_sub y2).div_const (v2 - v1)).fun_sub ((((((hasDerivAt_id' _).const_sub y2).div_const (v2 - v1)).const_sub ((y3 - y2) / (v3 - v2))).div_const (v3 - v1)).const_mul (v1 + v2))
  rw [hder.deriv]
  grind

/-- Four times the free crystal's P⁴ coefficient, computed from the three points, has the derivative −(v3 + v1)/((v2 − v3)(v2 − v1)) with respect to y2. -/
theorem quartic_coefficient_weight_of_second_point (v1 v2 v3 y1 y2 y3 : ℝ) (hv1 : 0 < v1) (hv2 : 0 < v2) (hv3 : 0 < v3) (hy1 : 0 < y1)
    (hy2 : 0 < y2) (hy3 : 0 < y3) (hne : v2 - v1 ≠ 0) (hne1 : v3 - v1 ≠ 0)
    (hne2 : v3 - v2 ≠ 0) (hne3 : (v2 - v3) * (v2 - v1) ≠ 0) :
    deriv (fun y2 ↦ (y2 - y1) / (v2 - v1) - (v1 + v2) * (((y3 - y2) / (v3 - v2) - (y2 - y1) / (v2 - v1)) / (v3 - v1))) y2 = (-(v3 + v1)) / ((v2 - v3) * (v2 - v1)) := by
  have hder : HasDerivAt (fun y2 ↦ (y2 - y1) / (v2 - v1) - (v1 + v2) * (((y3 - y2) / (v3 - v2) - (y2 - y1) / (v2 - v1)) / (v3 - v1))) _ y2 :=
    (((hasDerivAt_id' _).sub_const y1).div_const (v2 - v1)).fun_sub ((((((hasDerivAt_id' _).const_sub y3).div_const (v3 - v2)).fun_sub (((hasDerivAt_id' _).sub_const y1).div_const (v2 - v1))).div_const (v3 - v1)).const_mul (v1 + v2))
  rw [hder.deriv]
  grind

/-- Four times the free crystal's P⁴ coefficient, computed from the three points, has the derivative −(v1 + v2)/((v3 − v1)(v3 − v2)) with respect to y3. -/
theorem quartic_coefficient_weight_of_third_point (v1 v2 v3 y1 y2 y3 : ℝ) (hv1 : 0 < v1) (hv2 : 0 < v2) (hv3 : 0 < v3) (hy1 : 0 < y1)
    (hy2 : 0 < y2) (hy3 : 0 < y3) (hne : v2 - v1 ≠ 0) (hne1 : v3 - v1 ≠ 0)
    (hne2 : v3 - v2 ≠ 0) (hne3 : (v3 - v1) * (v3 - v2) ≠ 0) :
    deriv (fun y3 ↦ (y2 - y1) / (v2 - v1) - (v1 + v2) * (((y3 - y2) / (v3 - v2) - (y2 - y1) / (v2 - v1)) / (v3 - v1))) y3 = (-(v1 + v2)) / ((v3 - v1) * (v3 - v2)) := by
  have hder : HasDerivAt (fun y3 ↦ (y2 - y1) / (v2 - v1) - (v1 + v2) * (((y3 - y2) / (v3 - v2) - (y2 - y1) / (v2 - v1)) / (v3 - v1))) _ y3 :=
    ((((((hasDerivAt_id' _).sub_const y2).div_const (v3 - v2)).sub_const ((y2 - y1) / (v2 - v1))).div_const (v3 - v1)).const_mul (v1 + v2)).const_sub ((y2 - y1) / (v2 - v1))
  rw [hder.deriv]
  field_simp

/-- The film's P⁴ coefficient, corrected for the polarisation scale to lam³·A11 + lam⁴·D, has the derivative 3(A11 + D) + D with respect to lam at lam = 1. -/
theorem film_quartic_coefficient_deriv_polarisation_scale (A11 D : ℝ) :
    deriv (fun lam ↦ lam ^ 3 * A11 + lam ^ 4 * D) 1 = 3 * (A11 + D) + D := by
  have hder : HasDerivAt (fun lam ↦ lam ^ 3 * A11 + lam ^ 4 * D) _ 1 :=
    (((hasDerivAt_id' _).fun_pow 3).mul_const A11).fun_add (((hasDerivAt_id' _).fun_pow 4).mul_const D)
  rw [hder.deriv]
  ring

/-- For the misfit strain us = −q·t1/(t2 − t1), the derivative with respect to the stress t1 of the unpolarised film, divided by us, is t2/(t1(t2 − t1)). The strain q and the stress t2 are held fixed. -/
theorem misfit_strain_relative_deriv_initial_stress (q t1 t2 us : ℝ) (hne : t2 - t1 ≠ 0) (hne1 : us ≠ 0) (hne2 : t1 * (t2 - t1) ≠ 0)
    (eus : us = (-q) * t1 / (t2 - t1)) :
    deriv (fun t1 ↦ (-q) * t1 / (t2 - t1)) t1 / us = t2 / (t1 * (t2 - t1)) := by
  subst eus
  have hder : HasDerivAt (fun t1 ↦ (-q) * t1 / (t2 - t1)) _ t1 :=
    ((hasDerivAt_id' _).const_mul (-q)).fun_div ((hasDerivAt_id' _).const_sub t2) hne
  rw [hder.deriv]
  grind

end QuarticCoefficientAndMisfitStrainOf
